import Mathlib

/-!
# Dichroic ratio, orientation factor and reduced linear dichroism of a uniaxial film

A homogeneous film, uniaxial about the axis Z, contains independent absorbers with one electric dipole transition at the chosen wavelength. Weak light gives the absorbances A∥ and A⊥ when polarised along and across Z. The symbol kk is the orientation factor ⟨cos²θ⟩, where θ is the angle between the transition moment and Z, averaged over all absorbers. The symbol rr is the dichroic ratio A∥/A⊥.

With A_iso = (A∥ + 2·A⊥)/3, the absorbances are A∥ = 3·A_iso·kk and A⊥ = (3/2)·A_iso·(1 − kk). Hence rr = 2·kk/(1 − kk), and the reduced linear dichroism (A∥ − A⊥)/A_iso is 3·(3·kk − 1)/2. Both theorems take this expression for rr as a hypothesis and assume kk > 0, 1 − kk ≠ 0 and rr + 2 ≠ 0.
-/

open Real

namespace DichroicRatioOrientationFactorAndReduced

/-- If the dichroic ratio is rr = 2·kk/(1 − kk), then the orientation factor kk equals rr/(rr + 2). -/
theorem orientation_factor_from_dichroic_ratio (kk rr : ℝ) (hkk : 0 < kk) (hne : 1 - kk ≠ 0) (hne1 : rr + 2 ≠ 0)
    (err : rr = 2 * kk / (1 - kk)) :
    rr / (rr + 2) = kk := by
  subst err
  field_simp
  ring

/-- If the dichroic ratio is rr = 2·kk/(1 − kk), then 3·(rr − 1)/(rr + 2) equals 3·(3·kk − 1)/2, the reduced linear dichroism written in terms of the orientation factor. -/
theorem reduced_dichroism_from_dichroic_ratio (kk rr : ℝ) (hkk : 0 < kk) (hne : 1 - kk ≠ 0) (hne1 : rr + 2 ≠ 0)
    (err : rr = 2 * kk / (1 - kk)) :
    3 * (rr - 1) / (rr + 2) = 3 * (3 * kk - 1) / 2 := by
  subst err
  field_simp
  ring

end DichroicRatioOrientationFactorAndReduced
